import Mathlib

/-!
# Closing strain and Γ-valley population of a germanium–tin film

A cubic germanium–tin film with a free surface is strained equally along its two in-plane cube axes. Its conduction minima at Γ and L differ in energy by Δ = E_Γ − E_L. To first order in strain, Δ vanishes at the closing strain ε_c = Δ₀ / (2 |a_Γ − a_L| (1 − k)), where Δ₀ is the offset without strain, a_Γ and a_L are the deformation potentials, and k = C₁₂/C₁₁ is the ratio of elastic constants. With Δ₀ ≠ 0 and the potentials fixed, ln|ε_c| depends on k only through −ln(1 − k).

For parabolic valleys and Boltzmann statistics, the fraction of the electrons in the Γ and L valleys that is at Γ is 1/(1 + Gs·exp p). Here p = Δ/(k_B T), and Gs = 4 (m_L/m_Γ)^(3/2), with m_L and m_Γ the density-of-states masses of a single valley.
-/

open Real

namespace ClosingStrainAndValleyPopulationOf

/-- The derivative of −ln(1 − k), the k-dependent part of ln|ε_c|, with respect to ln k is k/(1 − k). -/
theorem log_sensitivity_of_closing_strain_to_elastic_ratio (k : ℝ) (hk : 0 < k) (hne : 1 - k ≠ 0) :
    k * deriv (fun k ↦ -log (1 - k)) k = k / (1 - k) := by
  have hder : HasDerivAt (fun k ↦ -log (1 - k)) _ k :=
    (((hasDerivAt_id' _).const_sub 1).log hne).fun_neg
  rw [hder.deriv]
  ring

/-- At p = 0, the derivative of the Γ fraction with respect to p is −Gs/(1 + Gs)². -/
theorem gamma_fraction_slope_at_zero_offset (Gs : ℝ) (hGs : 0 < Gs) :
    deriv (fun p ↦ 1 / (1 + Gs * exp p)) 0 = (-Gs) / (1 + Gs) ^ 2 := by
  have hder : HasDerivAt (fun p ↦ 1 / (1 + Gs * exp p)) _ 0 :=
    (hasDerivAt_const _ 1).fun_div (((hasDerivAt_id' _).exp.const_mul Gs).const_add 1) (by positivity)
  rw [hder.deriv]
  norm_num

end ClosingStrainAndValleyPopulationOf
